import Mathlib

/-!
# Dipole fluctuations of a polar liquid surrounded by a dielectric continuum

A sphere of isotropic polar liquid, of radius a and uniform polarization P, lies in a continuum of relative permittivity ep = ε′. With r the distance from the centre and th the angle from the polarization, the potentials multiplied by ε₀ are λPr cos(th) inside and λPa³cos(th)/r² outside, where lam = λ = 1/(2ε′ + 1).

The liquid has relative permittivity ε and susceptibility k = χ = ε − 1. The variable yy is the reduced fluctuation y = (⟨M²⟩ − ⟨M⟩²)/(3ε₀Vk_BT) of the total dipole M in volume V at temperature T, with k_B Boltzmann's constant. Assuming that ε′ enters the energy only through the term λM²/(2ε₀V), classical linear response gives 1/y = 1/χ + λ. This relation is taken as a premise.
-/

open Real

namespace DipoleFluctuationsOfAPolarLiquid

/-- For the given potentials with λ = 1/(2ε′ + 1), the normal displacement is continuous at r = a: ε₀ times the inner radial field plus P cos(th) equals ε′ε₀ times the outer radial field. -/
theorem normal_displacement_continuous_at_sphere_surface (a th P ep : ℝ) (ha : 0 < a) (hth : 0 < th) (hP : 0 < P) (hep : 0 < ep) :
    (-deriv (fun r ↦ P / (2 * ep + 1) * r * cos th) a) + P * cos th = (-ep) * deriv (fun r ↦ P / (2 * ep + 1) * a ^ 3 * cos th / r ^ 2) a := by
  have hder1 : HasDerivAt (fun r ↦ P / (2 * ep + 1) * r * cos th) _ a :=
    ((hasDerivAt_id' _).const_mul (P / (2 * ep + 1))).mul_const (cos th)
  have hder2 : HasDerivAt (fun r ↦ P / (2 * ep + 1) * a ^ 3 * cos th / r ^ 2) _ a :=
    (hasDerivAt_const _ (P / (2 * ep + 1) * a ^ 3 * cos th)).fun_div ((hasDerivAt_id' _).fun_pow 2) (by positivity)
  rw [hder1.deriv, hder2.deriv]
  field_simp
  ring

/-- For positive χ and ε′, the reduced fluctuation y = 1/(1/χ + 1/(2ε′ + 1)) equals (ε − 1)(2ε′ + 1)/(2ε′ + ε), where ε = χ + 1. -/
theorem reduced_fluctuation_in_terms_of_permittivities (ep k : ℝ) (hep : 0 < ep) (hk : 0 < k) :
    1 / (1 / k + 1 / (2 * ep + 1)) = (k + 1 - 1) * (2 * ep + 1) / (2 * ep + (k + 1)) := by
  field_simp
  ring

/-- For positive χ and λ, the susceptibility inferred from the fluctuation, χ(y) = 1/(1/y − λ), has relative sensitivity (y/χ) dχ/dy = 1 + λχ at y = χ/(1 + λχ). -/
theorem relative_sensitivity_of_susceptibility_to_fluctuation (k lam : ℝ) (hk : 0 < k) (hlam : 0 < lam) (hne : 1 / (k / (1 + lam * k)) - lam ≠ 0) :
    k / (1 + lam * k) * deriv (fun yy ↦ 1 / (1 / yy - lam)) (k / (1 + lam * k)) / k = 1 + lam * k := by
  have hder : HasDerivAt (fun yy ↦ 1 / (1 / yy - lam)) _ (k / (1 + lam * k)) :=
    (hasDerivAt_const _ 1).fun_div (((hasDerivAt_const _ 1).fun_div (hasDerivAt_id' _) (by positivity)).sub_const lam) (by positivity)
  rw [hder.deriv]
  field_simp
  ring

end DipoleFluctuationsOfAPolarLiquid
